import Mathlib

/-!
# Germane deposition in a stirred reactor: sensitivity of two rate coefficients to the exhaust ratios

Germane, GeH₄, flows through a uniformly mixed reactor at steady state. It deposits germanium directly or converts in the gas to germylene, GeH₂, which deposits or leaves with the exhaust. All steps are first order, the feed holds no GeH₂, and inflow equals outflow.

Two runs have volumetric flows q1, q2 and exhaust concentration ratios [GeH₂]/[GeH₄] equal to u1, u2. All four are positive, and u1 ≠ u2. Both runs share γ = k_g·V (gas-phase conversion rate constant times gas volume) and β = k_I·S (GeH₂ surface rate coefficient times depositing area). The GeH₂ balances u1·(q1 + β) = γ = u2·(q2 + β) give

γ = u1·u2·(q2 − q1)/(u1 − u2),
β = (q2·u2 − q1·u1)/(u1 − u2).

The theorems take these expressions as given; fG denotes γ. Each derivative is taken with respect to one ratio, with the other ratio and both flows fixed.
-/

open Real

namespace GermaneDepositionInAStirredReactor

/-- For nonzero γ, the relative sensitivity of the gas-phase conversion coefficient γ to the exhaust ratio of run 1 is (u1/γ)·∂γ/∂u1 = −u2/(u1 − u2). -/
theorem conversion_coefficient_relative_sensitivity_to_first_ratio (q1 q2 u1 u2 fG : ℝ) (hq1 : 0 < q1) (hq2 : 0 < q2) (hu1 : 0 < u1) (hu2 : 0 < u2)
    (hne : u1 - u2 ≠ 0) (hne1 : fG ≠ 0) (efG : fG = u1 * u2 * (q2 - q1) / (u1 - u2)) :
    u1 * deriv (fun u1 ↦ u1 * u2 * (q2 - q1) / (u1 - u2)) u1 / fG = (-u2) / (u1 - u2) := by
  subst efG
  have hder : HasDerivAt (fun u1 ↦ u1 * u2 * (q2 - q1) / (u1 - u2)) _ u1 :=
    (((hasDerivAt_id' _).mul_const u2).mul_const (q2 - q1)).fun_div ((hasDerivAt_id' _).sub_const u2) hne
  rw [hder.deriv]
  grind

/-- For nonzero γ, the relative sensitivity of the gas-phase conversion coefficient γ to the exhaust ratio of run 2 is (u2/γ)·∂γ/∂u2 = u1/(u1 − u2). -/
theorem conversion_coefficient_relative_sensitivity_to_second_ratio (q1 q2 u1 u2 fG : ℝ) (hq1 : 0 < q1) (hq2 : 0 < q2) (hu1 : 0 < u1) (hu2 : 0 < u2)
    (hne : u1 - u2 ≠ 0) (hne1 : fG ≠ 0) (efG : fG = u1 * u2 * (q2 - q1) / (u1 - u2)) :
    u2 * deriv (fun u2 ↦ u1 * u2 * (q2 - q1) / (u1 - u2)) u2 / fG = u1 / (u1 - u2) := by
  subst efG
  have hder : HasDerivAt (fun u2 ↦ u1 * u2 * (q2 - q1) / (u1 - u2)) _ u2 :=
    (((hasDerivAt_id' _).const_mul u1).mul_const (q2 - q1)).fun_div ((hasDerivAt_id' _).const_sub u1) hne
  rw [hder.deriv]
  grind

/-- The change of the GeH₂ deposition coefficient β per relative change in the exhaust ratio of run 1 is u1·∂β/∂u1 = −γ/(u1 − u2). -/
theorem germylene_deposition_coefficient_sensitivity_to_first_ratio (q1 q2 u1 u2 fG : ℝ) (hq1 : 0 < q1) (hq2 : 0 < q2) (hu1 : 0 < u1) (hu2 : 0 < u2)
    (hne : u1 - u2 ≠ 0) (efG : fG = u1 * u2 * (q2 - q1) / (u1 - u2)) :
    u1 * deriv (fun u1 ↦ (q2 * u2 - q1 * u1) / (u1 - u2)) u1 = (-fG) / (u1 - u2) := by
  subst efG
  have hder : HasDerivAt (fun u1 ↦ (q2 * u2 - q1 * u1) / (u1 - u2)) _ u1 :=
    (((hasDerivAt_id' _).const_mul q1).const_sub (q2 * u2)).fun_div ((hasDerivAt_id' _).sub_const u2) hne
  rw [hder.deriv]
  field_simp
  ring

/-- The change of the GeH₂ deposition coefficient β per relative change in the exhaust ratio of run 2 is u2·∂β/∂u2 = γ/(u1 − u2). -/
theorem germylene_deposition_coefficient_sensitivity_to_second_ratio (q1 q2 u1 u2 fG : ℝ) (hq1 : 0 < q1) (hq2 : 0 < q2) (hu1 : 0 < u1) (hu2 : 0 < u2)
    (hne : u1 - u2 ≠ 0) (efG : fG = u1 * u2 * (q2 - q1) / (u1 - u2)) :
    u2 * deriv (fun u2 ↦ (q2 * u2 - q1 * u1) / (u1 - u2)) u2 = fG / (u1 - u2) := by
  subst efG
  have hder : HasDerivAt (fun u2 ↦ (q2 * u2 - q1 * u1) / (u1 - u2)) _ u2 :=
    (((hasDerivAt_id' _).const_mul q2).sub_const (q1 * u1)).fun_div ((hasDerivAt_id' _).const_sub u1) hne
  rw [hder.deriv]
  field_simp
  ring

end GermaneDepositionInAStirredReactor
